import Mathlib

/-!
# Exergy flow from a chip to a liquid bath

In a steady state, a chip turns its electrical power p entirely into heat, which flows through a constant thermal resistance r into a bath at the uniform temperature T. A reuse system draws this heat from the bath, delivers work and rejects the remaining heat to the environment at temperature t0. Entropy is generated inside the reuse system at the rate sig. The chip has the temperature tc, and th is its highest permitted value. All temperatures are thermodynamic temperatures. The heat flow through the resistance is p = (tc − T)/r, and the exergy flow delivered to the bath, relative to the environment, is p·(1 − t0/T).
-/

open Real

namespace ExergyFlowFromAChipTo

/-- The chip heat flow minus the heat flow rejected to the environment equals the exergy flow delivered to the bath minus the environment temperature times the entropy generation rate. -/
theorem work_rate_eq_exergy_flow_sub_entropy_generation_loss (t0 T p sig : ℝ) (ht0 : 0 < t0) (hT : 0 < T) (hp : 0 < p) (hsig : 0 < sig) :
    p - t0 * (p / T + sig) = p * (1 - t0 / T) - t0 * sig := by
  ring

/-- At a fixed bath temperature, the derivative of the exergy flow with respect to the chip temperature is (1 − t0/T)/r. -/
theorem deriv_exergy_flow_wrt_chip_temperature (t0 tc T r : ℝ) (ht0 : 0 < t0) (htc : 0 < tc) (hT : 0 < T) (hr : 0 < r) :
    deriv (fun tc ↦ (tc - T) * (1 - t0 / T) / r) tc = (1 - t0 / T) / r := by
  have hder : HasDerivAt (fun tc ↦ (tc - T) * (1 - t0 / T) / r) _ tc :=
    (((hasDerivAt_id' _).sub_const T).mul_const (1 - t0 / T)).div_const r
  rw [hder.deriv]
  ring

/-- With the chip held at its temperature limit, the derivative of the exergy flow with respect to the bath temperature is (th·t0/T² − 1)/r. -/
theorem deriv_exergy_flow_wrt_bath_temperature (th t0 T r : ℝ) (hth : 0 < th) (ht0 : 0 < t0) (hT : 0 < T) (hr : 0 < r) :
    deriv (fun T ↦ (th - T) * (1 - t0 / T) / r) T = (th * t0 / T ^ 2 - 1) / r := by
  have hder : HasDerivAt (fun T ↦ (th - T) * (1 - t0 / T) / r) _ T :=
    (((hasDerivAt_id' _).const_sub th).fun_mul (((hasDerivAt_const _ t0).fun_div (hasDerivAt_id' _) (by positivity)).const_sub 1)).div_const r
  rw [hder.deriv]
  field_simp
  ring

/-- With the chip held at its temperature limit and the bath therefore at th − p·r, the derivative of the exergy flow with respect to the chip power is 1 − th·t0/(th − p·r)². -/
theorem deriv_exergy_flow_wrt_chip_power (th t0 r p : ℝ) (hth : 0 < th) (ht0 : 0 < t0) (hr : 0 < r) (hp : 0 < p)
    (hne : th - p * r ≠ 0) (hne1 : (th - p * r) ^ 2 ≠ 0) :
    deriv (fun p ↦ p * (1 - t0 / (th - p * r))) p = 1 - th * t0 / (th - p * r) ^ 2 := by
  have hder : HasDerivAt (fun p ↦ p * (1 - t0 / (th - p * r))) _ p :=
    (hasDerivAt_id' _).fun_mul (((hasDerivAt_const _ t0).fun_div (((hasDerivAt_id' _).mul_const r).const_sub th) hne).const_sub 1)
  rw [hder.deriv]
  field_simp
  ring

/-- For a chip at its temperature limit, the rates of exergy destroyed in the chip, destroyed in the thermal resistance and delivered to the bath add up to the chip power. -/
theorem exergy_account_sums_to_chip_power (th t0 T p : ℝ) (hth : 0 < th) (ht0 : 0 < t0) (hT : 0 < T) (hp : 0 < p) :
    p * t0 / th + p * t0 * (1 / T - 1 / th) + p * (1 - t0 / T) = p := by
  ring

end ExergyFlowFromAChipTo
